import Mathlib

/-!
# Enthalpy in the apparent activation energy of Ge(100) solid-phase regrowth

Amorphous Ge regrows on Ge(100) at fixed pressure with net velocity r₊ − r₋, where r₊ = v₀ exp(−E/kT) and r₋ = v₀ exp(−(E + ΔG)/kT). ΔG = ΔH − TΔS, ΔH and ΔS are amorphous minus crystalline, per rearrangement. The Arrhenius slope of a rate r is kT² d ln r/dT.

Here th is T in units of a reference temperature, kk is Boltzmann's constant k, and en = E and vv = v₀ are independent of temperature. The derivative theorems assume a constant heat capacity difference cc, so ΔH is Hq = hh + cc·(th − 1) and ΔS is Sq = ss + cc·ln th, with hh and ss their values at th = 1. In the last theorem, hh is ΔH at the temperature considered and y = ΔG/kT. The quantities th, kk, en, vv, hh, ss, cc and y are positive.
-/

open Real

namespace EnthalpyInTheApparentActivationEnergy

/-- For a constant heat capacity difference, the released free energy ΔG = ΔH − TΔS satisfies dΔG/dT = −ΔS. -/
theorem free_energy_temperature_derivative_eq_neg_entropy (th hh ss cc Sq : ℝ) (hth : 0 < th) (hhh : 0 < hh) (hss : 0 < ss) (hcc : 0 < cc)
    (eSq : Sq = ss + cc * log th) :
    deriv (fun th ↦ hh + cc * (th - 1) - th * (ss + cc * log th)) th = -Sq := by
  subst eSq
  have hder : HasDerivAt (fun th ↦ hh + cc * (th - 1) - th * (ss + cc * log th)) _ th :=
    ((((hasDerivAt_id' _).sub_const 1).const_mul cc).const_add hh).fun_sub ((hasDerivAt_id' _).fun_mul ((((hasDerivAt_id' _).log (by positivity)).const_mul cc).const_add ss))
  rw [hder.deriv]
  field_simp
  ring

/-- For a constant heat capacity difference, the Gibbs-Helmholtz relation d(ΔG/T)/dT = −ΔH/T² holds. -/
theorem gibbs_helmholtz_for_constant_heat_capacity_difference (th hh ss cc Hq : ℝ) (hth : 0 < th) (hhh : 0 < hh) (hss : 0 < ss) (hcc : 0 < cc)
    (eHq : Hq = hh + cc * (th - 1)) :
    deriv (fun th ↦ (hh + cc * (th - 1) - th * (ss + cc * log th)) / th) th = (-Hq) / th ^ 2 := by
  subst eHq
  have hder : HasDerivAt (fun th ↦ (hh + cc * (th - 1) - th * (ss + cc * log th)) / th) _ th :=
    (((((hasDerivAt_id' _).sub_const 1).const_mul cc).const_add hh).fun_sub ((hasDerivAt_id' _).fun_mul ((((hasDerivAt_id' _).log (by positivity)).const_mul cc).const_add ss))).fun_div (hasDerivAt_id' _) (by positivity)
  rw [hder.deriv]
  field_simp
  ring

/-- For a constant heat capacity difference, −kT² d(ΔG/kT)/dT, which is the derivative of ΔG/kT with respect to β = 1/kT, equals ΔH. -/
theorem reduced_free_energy_beta_derivative_eq_enthalpy (th kk hh ss cc Hq : ℝ) (hth : 0 < th) (hkk : 0 < kk) (hhh : 0 < hh) (hss : 0 < ss)
    (hcc : 0 < cc) (eHq : Hq = hh + cc * (th - 1)) :
    (-kk) * th ^ 2 * deriv (fun th ↦ (hh + cc * (th - 1) - th * (ss + cc * log th)) / (kk * th)) th = Hq := by
  subst eHq
  have hder : HasDerivAt (fun th ↦ (hh + cc * (th - 1) - th * (ss + cc * log th)) / (kk * th)) _ th :=
    (((((hasDerivAt_id' _).sub_const 1).const_mul cc).const_add hh).fun_sub ((hasDerivAt_id' _).fun_mul ((((hasDerivAt_id' _).log (by positivity)).const_mul cc).const_add ss))).fun_div ((hasDerivAt_id' _).const_mul kk) (by positivity)
  rw [hder.deriv]
  field_simp
  ring

/-- For a constant heat capacity difference, the reverse rate r₋ = v₀ exp(−(E + ΔG)/kT) has the Arrhenius slope kT² d ln r₋/dT = E + ΔH. -/
theorem reverse_rate_arrhenius_slope_eq_barrier_plus_enthalpy (th kk hh ss cc en vv Hq : ℝ) (hth : 0 < th) (hkk : 0 < kk) (hhh : 0 < hh) (hss : 0 < ss)
    (hcc : 0 < cc) (hen : 0 < en) (hvv : 0 < vv) (eHq : Hq = hh + cc * (th - 1)) :
    kk * th ^ 2 * deriv (fun th ↦ log (vv * exp ((-(en + (hh + cc * (th - 1) - th * (ss + cc * log th)))) / (kk * th)))) th = en + Hq := by
  subst eHq
  have hder : HasDerivAt (fun th ↦ log (vv * exp ((-(en + (hh + cc * (th - 1) - th * (ss + cc * log th)))) / (kk * th)))) _ th :=
    ((((((((hasDerivAt_id' _).sub_const 1).const_mul cc).const_add hh).fun_sub ((hasDerivAt_id' _).fun_mul ((((hasDerivAt_id' _).log (by positivity)).const_mul cc).const_add ss))).const_add en).fun_neg.fun_div ((hasDerivAt_id' _).const_mul kk) (by positivity)).exp.const_mul vv).log (by positivity)
  rw [hder.deriv]
  field_simp
  ring

/-- The forward slope E and the reverse slope E + ΔH, combined with the rate ratio r₋/r₊ = exp(−y), satisfy the algebraic identity [E − (E + ΔH) exp(−y)]/[1 − exp(−y)] = E − ΔH/[exp(y) − 1]. -/
theorem rate_weighted_slopes_eq_barrier_minus_enthalpy_correction (hh en y : ℝ) (hhh : 0 < hh) (hen : 0 < en) (hy : 0 < y) (hne : 1 - exp (-y) ≠ 0)
    (hne1 : exp y - 1 ≠ 0) :
    (en - (en + hh) * exp (-y)) / (1 - exp (-y)) = en - hh / (exp y - 1) := by
  simp only [Real.exp_add, Real.exp_sub, Real.exp_neg]
  field_simp
  ring

end EnthalpyInTheApparentActivationEnergy
